import Mathlib

/-!
# Threshold variability from two grain orientations: averaged potential and grain statistics

A transistor's metal gate has grains of two orientations with different work functions. Each grain's indicator is 1 for orientation 1 (probability s), otherwise 0. Beneath the gate lie a charge-free dielectric (thickness tox, absolute permittivity eo) and a depletion layer (thickness td, absolute permittivity es, charge density −qq·Na, with elementary charge qq and acceptor density Na). Depth z runs from their interface into the semiconductor. Without flux through the side walls, the area-averaged Poisson equation gives the potential profiles ps + (ps−U)·z/tox in the dielectric and ps·(1−z/td) + qq·Na·z·(z−td)/(2·es) in the depletion layer. Here ps and U are the area-averaged potentials at the interface and at the dielectric's top, measured from the neutral substrate. For a square grid of grains, mm is the gate's side and f the grid's shift along it, both in units of the grain side.
-/

open Real

namespace ThresholdVariabilityFromTwoGrainOrientations

/-- At the gate face, z = −tox, the linear potential profile of the dielectric takes the value U. -/
theorem dielectric_potential_at_gate_face (tox ps U : ℝ) (htox : 0 < tox) (hps : 0 < ps) (hU : 0 < U) :
    ps + (ps - U) * (-tox) / tox = U := by
  field_simp
  ring

/-- At the interface, z = 0, the potential profile of the depletion layer equals the averaged surface potential ps. -/
theorem depletion_potential_at_interface (td es qq Na ps : ℝ) (htd : 0 < td) (hes : 0 < es) (hqq : 0 < qq) (hNa : 0 < Na)
    (hps : 0 < ps) :
    ps * (1 - 0 / td) + qq * Na * 0 * (0 - td) / (2 * es) = ps := by
  ring

/-- At the edge of the depletion layer, z = td, its potential profile is zero. -/
theorem depletion_potential_vanishes_at_depletion_edge (td es qq Na ps : ℝ) (htd : 0 < td) (hes : 0 < es) (hqq : 0 < qq) (hNa : 0 < Na)
    (hps : 0 < ps) :
    ps * (1 - td / td) + qq * Na * td * (td - td) / (2 * es) = 0 := by
  field_simp
  ring

/-- The slope of the depletion profile at z = 0 times es, minus the constant slope of the linear dielectric profile (evaluated at any z > 0) times eo, equals (eo/tox)·(U − ps) − (es/td)·ps − qq·Na·td/2. -/
theorem permittivity_weighted_slope_difference (z td tox es eo qq Na ps U : ℝ) (hz : 0 < z) (htd : 0 < td) (htox : 0 < tox)
    (hes : 0 < es) (heo : 0 < eo) (hqq : 0 < qq) (hNa : 0 < Na) (hps : 0 < ps) (hU : 0 < U) :
    es * deriv (fun z ↦ ps * (1 - z / td) + qq * Na * z * (z - td) / (2 * es)) 0 - eo * deriv (fun z ↦ ps + (ps - U) * z / tox) z = eo / tox * (U - ps) - es / td * ps - qq * Na * td / 2 := by
  have hder1 : HasDerivAt (fun z ↦ ps * (1 - z / td) + qq * Na * z * (z - td) / (2 * es)) _ 0 :=
    ((((hasDerivAt_id' _).div_const td).const_sub 1).const_mul ps).fun_add ((((hasDerivAt_id' _).const_mul (qq * Na)).fun_mul ((hasDerivAt_id' _).sub_const td)).div_const (2 * es))
  have hder2 : HasDerivAt (fun z ↦ ps + (ps - U) * z / tox) _ z :=
    (((hasDerivAt_id' _).const_mul (ps - U)).div_const tox).const_add ps
  rw [hder1.deriv, hder2.deriv]
  field_simp
  ring

/-- The squared deviations of a grain's indicator from its mean s, weighted by their probabilities s and 1 − s, add up to the variance s(1 − s). -/
theorem variance_of_grain_indicator (s : ℝ) (hs : 0 < s) :
    s * (1 - s) ^ 2 + (1 - s) * s ^ 2 = s * (1 - s) := by
  ring

/-- The variance s(1 − s) of a grain's indicator equals 1/4 minus the square of s − 1/2. -/
theorem indicator_variance_eq_quarter_sub_square (s : ℝ) (hs : 0 < s) :
    s * (1 - s) = 1 / 4 - (s - 1 / 2) ^ 2 := by
  ring

/-- The cubed deviations of a grain's indicator from its mean s, weighted by their probabilities s and 1 − s, add up to the third central moment s(1 − s)(1 − 2s). -/
theorem third_central_moment_of_grain_indicator (s : ℝ) (hs : 0 < s) :
    s * (1 - s) ^ 3 - (1 - s) * s ^ 3 = s * (1 - s) * (1 - 2 * s) := by
  ring

/-- For mm − 1 whole grain columns of unit width and two partial columns of widths f and 1 − f, the squared widths add up to mm − 2f(1 − f). -/
theorem sum_of_squared_column_widths_of_shifted_grid (mm f : ℝ) (hmm : 0 < mm) (hf : 0 < f) :
    mm - 1 + f ^ 2 + (1 - f) ^ 2 = mm - 2 * f * (1 - f) := by
  ring

end ThresholdVariabilityFromTwoGrainOrientations
